import Mathlib

/-!
# Resistivity of a semimetal film with conducting surfaces and wall scattering

A semimetal film of thickness d has a sheet of conductance σₛ on each face. Interior carriers (bulk conductivity σ, mean free path λ) obey the linearized Boltzmann equation; the faces reflect them specularly with probability q, otherwise diffusely. Here k = d/λ, u is the magnitude of the direction cosine to the film normal, z is depth in units of λ, and ψ is the fraction of the bulk response to an in-plane field that carriers have acquired. With x = k/u, the face-to-face flight length in units of λ, define g(x) = (1−e⁻ˣ)/(1−q·e⁻ˣ). The resistivity ρ obeys 1/(σρ) = 1 + (s0−D)/k, where s0 = 2σₛ/(σλ) and the wall loss is D = (3/2)(1−q)∫₀¹(1−u²)·u·g(k/u) du. In the last theorem, z is instead the thickness d, and t is the length 2σₛ/σ − (3/8)(1−q)λ; for thick films σρ ≈ z/(z+t).
-/

open Real

namespace ResistivityOfASemimetalFilmWith

/-- For carriers moving away from the face at z = 0, the profile ψ = 1 − (1−q)·exp(−z/u)/(1 − q·exp(−k/u)) satisfies the reduced Boltzmann equation u·∂ψ/∂z + ψ = 1. -/
theorem forward_profile_solves_boltzmann_equation (z k u q : ℝ) (hz : 0 < z) (hk : 0 < k) (hu : 0 < u) (hq : 0 < q)
    (hne : 1 - q * exp ((-k) / u) ≠ 0) :
    u * deriv (fun z ↦ 1 - (1 - q) * exp ((-z) / u) / (1 - q * exp ((-k) / u))) z + 1 - (1 - q) * exp ((-z) / u) / (1 - q * exp ((-k) / u)) = 1 := by
  have hder : HasDerivAt (fun z ↦ 1 - (1 - q) * exp ((-z) / u) / (1 - q * exp ((-k) / u))) _ z :=
    ((((hasDerivAt_id' _).fun_neg.div_const u).exp.const_mul (1 - q)).div_const (1 - q * exp ((-k) / u))).const_sub 1
  rw [hder.deriv]
  field_simp
  ring

/-- For carriers moving away from the face at z = k, the profile ψ = 1 − (1−q)·exp(−(k−z)/u)/(1 − q·exp(−k/u)) satisfies the reduced Boltzmann equation −u·∂ψ/∂z + ψ = 1. -/
theorem backward_profile_solves_boltzmann_equation (z k u q : ℝ) (hz : 0 < z) (hk : 0 < k) (hu : 0 < u) (hq : 0 < q)
    (hne : 1 - q * exp ((-k) / u) ≠ 0) :
    (-u) * deriv (fun z ↦ 1 - (1 - q) * exp ((-(k - z)) / u) / (1 - q * exp ((-k) / u))) z + 1 - (1 - q) * exp ((-(k - z)) / u) / (1 - q * exp ((-k) / u)) = 1 := by
  have hder : HasDerivAt (fun z ↦ 1 - (1 - q) * exp ((-(k - z)) / u) / (1 - q * exp ((-k) / u))) _ z :=
    (((((hasDerivAt_id' _).const_sub k).fun_neg.div_const u).exp.const_mul (1 - q)).div_const (1 - q * exp ((-k) / u))).const_sub 1
  rw [hder.deriv]
  field_simp
  ring

/-- The factor g in the wall loss satisfies 1 − g(x) = (1−q)·e⁻ˣ/(1 − q·e⁻ˣ). -/
theorem one_sub_wall_loss_factor (x q : ℝ) (hx : 0 < x) (hq : 0 < q) (hne : 1 - q * exp (-x) ≠ 0) :
    1 - (1 - exp (-x)) / (1 - q * exp (-x)) = (1 - q) * exp (-x) / (1 - q * exp (-x)) := by
  grind

/-- The derivative of g with respect to the reduced flight length x is g′(x) = (1−q)·e⁻ˣ/(1 − q·e⁻ˣ)². -/
theorem deriv_wall_loss_factor (x q : ℝ) (hx : 0 < x) (hq : 0 < q) (hne : 1 - q * exp (-x) ≠ 0)
    (hne1 : (1 - q * exp (-x)) ^ 2 ≠ 0) :
    deriv (fun x ↦ (1 - exp (-x)) / (1 - q * exp (-x))) x = (1 - q) * exp (-x) / (1 - q * exp (-x)) ^ 2 := by
  have hder : HasDerivAt (fun x ↦ (1 - exp (-x)) / (1 - q * exp (-x))) _ x :=
    ((hasDerivAt_id' _).fun_neg.exp.const_sub 1).fun_div (((hasDerivAt_id' _).fun_neg.exp.const_mul q).const_sub 1) hne
  rw [hder.deriv]
  ring

/-- Take the reduced conductivity 1 + (s0 − D)/k with the single-direction term u·g(k/u) in place of D. Its derivative with respect to the reduced thickness k is −(s0 − u·[g(x) − x·g′(x)])/k², where x = k/u. -/
theorem thickness_deriv_of_single_direction_conductivity_expression (k u s0 q : ℝ) (hk : 0 < k) (hu : 0 < u) (hs0 : 0 < s0) (hq : 0 < q)
    (hne : 1 - q * exp ((-k) / u) ≠ 0) (hne1 : (1 - q * exp ((-k) / u)) ^ 2 ≠ 0) :
    deriv (fun k ↦ 1 + (s0 - u * (1 - exp ((-k) / u)) / (1 - q * exp ((-k) / u))) / k) k = (-(s0 - u * ((1 - exp ((-k) / u)) / (1 - q * exp ((-k) / u)) - k / u * (1 - q) * exp ((-k) / u) / (1 - q * exp ((-k) / u)) ^ 2))) / k ^ 2 := by
  have hder : HasDerivAt (fun k ↦ 1 + (s0 - u * (1 - exp ((-k) / u)) / (1 - q * exp ((-k) / u))) / k) _ k :=
    (((((((hasDerivAt_id' _).fun_neg.div_const u).exp.const_sub 1).const_mul u).fun_div ((((hasDerivAt_id' _).fun_neg.div_const u).exp.const_mul q).const_sub 1) hne).const_sub s0).fun_div (hasDerivAt_id' _) (by positivity)).const_add 1
  rw [hder.deriv]
  ring

/-- For positive t, the thick-film approximation z/(z+t) to the ratio of film resistivity to bulk resistivity has derivative t/(z+t)² with respect to the thickness z. -/
theorem thickness_deriv_of_thick_film_resistivity (z t : ℝ) (hz : 0 < z) (ht : 0 < t) :
    deriv (fun z ↦ z / (z + t)) z = t / (z + t) ^ 2 := by
  have hder : HasDerivAt (fun z ↦ z / (z + t)) _ z :=
    (hasDerivAt_id' _).fun_div ((hasDerivAt_id' _).add_const t) (by positivity)
  rw [hder.deriv]
  ring

end ResistivityOfASemimetalFilmWith
